import Mathlib

/-!
# Antimony in germanium: Fermi-level-limited solubility and the intrinsic carrier density

Uniform, neutral germanium is in equilibrium with an antimony source of activity aa. Ionized antimony, the only charged defect, is a singly charged donor in ideal dilute solution. Carriers are nondegenerate; band edges and germanium's chemical potential are doping-independent.

The intrinsic carrier density is nn, the solubility coefficient is kk, and cc = kk·aa is the ionized antimony concentration with the Fermi level held at its intrinsic position. The actual ionized concentration, Cs or Cm, is cc/√(1 + cc/nn). The electron and hole densities are nn·cc/Cs and nn·Cs/cc. lam is a concentration calibration factor.

The parameters are fitted to N samples whose log concentrations have independent Gaussian errors of standard deviation σ. With r = kk/nn, g = r·aa/(2(1 + r·aa)) is the derivative of ln Cm with respect to ln nn at fixed kk and aa; q is the mean of g over the samples.
-/

open Real

namespace AntimonyInGermaniumFermiLevelLimited

/-- For positive nn and cc, the concentration Cs = cc/√(1 + cc/nn) satisfies charge neutrality: the electron density minus the hole density equals the ionized donor concentration. -/
theorem solubility_formula_satisfies_charge_neutrality (nn cc Cs : ℝ) (hnn : 0 < nn) (hcc : 0 < cc) (eCs : Cs = cc / √(1 + cc / nn)) :
    nn * cc / Cs - nn * Cs / cc = Cs := by
  subst eCs
  grind

/-- At fixed positive activity and for r > 0, r times the derivative with respect to r of ½ ln(1 + r·aa), the logarithm of the factor by which the solubility is suppressed, equals g = r·aa/(2(1 + r·aa)). -/
theorem log_suppression_derivative_wrt_log_r_eq_g (aa r : ℝ) (haa : 0 < aa) (hr : 0 < r) :
    r * deriv (fun r ↦ log (1 + r * aa) / 2) r = r * aa / (2 * (1 + r * aa)) := by
  have hder : HasDerivAt (fun r ↦ log (1 + r * aa) / 2) _ r :=
    ((((hasDerivAt_id' _).mul_const aa).const_add 1).log (by positivity)).div_const 2
  rw [hder.deriv]
  field_simp

/-- For positive q with q(½ − q) ≠ 0, the expression 1 + (1 − q)²/(q(½ − q)), which multiplies σ²/N in the first-order lower bound on the variance of the fitted ln nn, equals 9 + (1 − 3q)²/(q(½ − q)). -/
theorem variance_bound_factor_eq_nine_plus_remainder (q : ℝ) (hq : 0 < q) (hne : q * (1 / 2 - q) ≠ 0) :
    1 + (1 - q) ^ 2 / (q * (1 / 2 - q)) = 9 + (1 - 3 * q) ^ 2 / (q * (1 / 2 - q)) := by
  grind

/-- Multiplying both the solubility coefficient and the intrinsic carrier density by the same positive factor lam multiplies the ionized antimony concentration at a given activity by lam. -/
theorem scaling_both_parameters_scales_concentration (kk nn aa lam Cm : ℝ) (hkk : 0 < kk) (hnn : 0 < nn) (haa : 0 < aa) (hlam : 0 < lam)
    (eCm : Cm = kk * aa / √(1 + kk * aa / nn)) :
    lam * kk * aa / √(1 + lam * kk * aa / (lam * nn)) = lam * Cm := by
  subst eCm
  field_simp

end AntimonyInGermaniumFermiLevelLimited
